import Mathlib

/-!
# Ion flux decay in the afterglow of a pulsed discharge

After a discharge's source switches off, ions are lost at the surfaces. A flux decaying exponentially at rate ν delivers, during a bias pulse of width w, the fluence w·(flux at pulse centre)·S(x), where S(x) = sinh(x)/x and x = νw/2.

For cooling electrons, the Bohm speed is assumed to be cᵢ(1 + y), with y = bm·exp(−t/tau). Here t is the time since turn-off, tau the speed's relaxation time, cᵢ its final value, and bm = √(Tₑ₀/Tₑ) − 1, with Tₑ₀ and Tₑ the initial and final electron temperatures. The symbol a is the ion loss rate at the final temperature, so the ion density n obeys dn/dt = −a(1 + y)n. The ion flux is cᵢ(1 + y)n. The theorems use density divided by n(0) and flux divided by cᵢn(0), and take x, t, a, tau and bm positive.
-/

open Real

namespace IonFluxDecayInTheAfterglow

/-- For x > 0, the logarithm of the pulse-width factor S(x) = sinh(x)/x has the derivative (x cosh x − sinh x)/(x sinh x). -/
theorem deriv_log_pulse_width_factor (x : ℝ) (hx : 0 < x) :
    deriv (fun x ↦ log (sinh x / x)) x = (x * cosh x - sinh x) / (x * sinh x) := by
  have hder : HasDerivAt (fun x ↦ log (sinh x / x)) _ x :=
    ((hasDerivAt_id' _).sinh.fun_div (hasDerivAt_id' _) (by positivity)).log (by positivity)
  rw [hder.deriv]
  field_simp

/-- For t > 0, the normalised ion density exp[−a·t − bm·a·tau·(1 − exp(−t/tau))] satisfies the ion balance with cooling electrons: its time derivative is −a(1 + y) times itself, where y = bm·exp(−t/tau). -/
theorem ion_density_satisfies_balance_with_cooling (t a tau bm : ℝ) (ht : 0 < t) (ha : 0 < a) (htau : 0 < tau) (hbm : 0 < bm) :
    deriv (fun t ↦ exp ((-a) * t - bm * a * tau * (1 - exp ((-t) / tau)))) t = (-a) * (1 + bm * exp ((-t) / tau)) * exp ((-a) * t - bm * a * tau * (1 - exp ((-t) / tau))) := by
  have hder : HasDerivAt (fun t ↦ exp ((-a) * t - bm * a * tau * (1 - exp ((-t) / tau)))) _ t :=
    (((hasDerivAt_id' _).const_mul (-a)).fun_sub ((((hasDerivAt_id' _).fun_neg.div_const tau).exp.const_sub 1).const_mul (bm * a * tau))).exp
  rw [hder.deriv]
  field_simp
  ring

/-- For t > 0, the normalised ion flux (1 + y)·exp[−a·t − bm·a·tau·(1 − exp(−t/tau))], with y = bm·exp(−t/tau), has the instantaneous decay rate a(1 + y) + y/(tau·(1 + y)). This rate is minus the time derivative of the logarithm of the flux. -/
theorem ion_flux_decay_rate_with_cooling (t a tau bm : ℝ) (ht : 0 < t) (ha : 0 < a) (htau : 0 < tau) (hbm : 0 < bm) :
    -deriv (fun t ↦ log ((1 + bm * exp ((-t) / tau)) * exp ((-a) * t - bm * a * tau * (1 - exp ((-t) / tau))))) t = a * (1 + bm * exp ((-t) / tau)) + bm * exp ((-t) / tau) / (tau * (1 + bm * exp ((-t) / tau))) := by
  have hder : HasDerivAt (fun t ↦ log ((1 + bm * exp ((-t) / tau)) * exp ((-a) * t - bm * a * tau * (1 - exp ((-t) / tau))))) _ t :=
    (((((hasDerivAt_id' _).fun_neg.div_const tau).exp.const_mul bm).const_add 1).fun_mul (((hasDerivAt_id' _).const_mul (-a)).fun_sub ((((hasDerivAt_id' _).fun_neg.div_const tau).exp.const_sub 1).const_mul (bm * a * tau))).exp).log (by positivity)
  rw [hder.deriv]
  field_simp
  ring

end IonFluxDecayInTheAfterglow
